# Bulla's identity for a finite bath: the impurity self-energy as UF/G

## Green functions from a resolvent

A Green function can be introduced through time evolution, through a spectral sum or through a resolvent. Here it is a resolvent: operators are vectors in a complex space X, the Liouvillian L is a linear map on X, and a linear functional φ turns operators into numbers. For an operator x and a complex frequency z, the correlator is

C(x) = φ((z − L)⁻¹ x).

For a Hamiltonian H and an impurity annihilator d, the physical choice is Lx = [x, H] and φ(x) = ω(xd† + d†x), where ω is the expectation value. For Im z > 0, C(d) is then the usual retarded Green function. The algebra below needs neither a time variable nor a thermal state.

## The impurity and its equations of motion

Take the Anderson model with one impurity orbital and finitely many bath levels k. Let d and c_k be the spin-up annihilators, n the spin-down occupation of the impurity, and K the purely spin-down part of the Hamiltonian:

H = ε d†d + U d†d n + ∑_k [e_k c_k†c_k + V_k (d†c_k + c_k†d)] + K.

Here ε is the impurity level, U the local repulsion, e_k the bath energies and V_k the hybridization amplitudes. Both n and K commute with d and c_k. For annihilators a, c and a creator b†,

[a, b†c] = {a, b†} c − b† {a, c} = {a, b†} c,

because annihilators anticommute. Hence [d, d†d] = d, [d, d†d n] = dn and [d, d†c_k] = c_k, while the terms that begin with c_k† give zero. The commutators of c_k follow in the same way, so

Ld = ε d + U g + ∑_k V_k c_k, with g = dn,

Lc_k = e_k c_k + V_k d.

The anticommutation relations and ω(1) = 1 also give φ(d) = 1 and φ(c_k) = 0.

## Eliminating the bath

Suppose that z − L is invertible. Applying φ to (z − L)⁻¹(z − L)x = x gives

z C(x) = φ(x) + C(Lx).

Write G = C(d), F = C(g) and G_k = C(c_k). The choices x = c_k and x = d yield

(z − e_k) G_k = V_k G,

(z − ε) G = 1 + U F + ∑_k V_k G_k.

Now let G ≠ 0. If V_k ≠ 0, then z = e_k would turn the first equation into 0 = V_k G, a contradiction. So z differs from the energy of every coupled level, and V_k G_k = V_k² G/(z − e_k). A decoupled level contributes nothing. With the hybridization function Δ(z) = ∑_k V_k²/(z − e_k), the second equation becomes

(z − ε − Δ(z)) G = 1 + U F.

Dividing by G and subtracting 1/G gives

Σ(z) = z − ε − Δ(z) − 1/G = U F/G,

where the first equality is the Dyson equation, used as the definition of the self-energy Σ.

In numerical renormalization group work, this allows the self-energy to be computed as a ratio of two correlators instead of a difference of inverse Green functions; the identity here is exact for a finite discrete bath and does not address truncation or broadening errors.

## How the Lean statement expresses the physics

`ImpurityEOM` collects the two equations of motion and the two values of φ. In `bulla_identity` these are hypotheses, together with `z ∈ resolventSet ℂ L`, which says that z − L is invertible, and G ≠ 0. The conclusion has two parts: z ≠ e_k for every coupled level, and the formula for `selfEnergy`. In a decoupled term with z = e_k, Lean reads 0/0 as 0, which agrees with the physics.

`anderson_selfEnergy` replaces the assumed equations of motion by the Hamiltonian `andersonH`. The operators live in a complex algebra `A`; `f none` is d, `f (some k)` is c_k, and `fd` holds the creators. `AndersonModes` contains the anticommutation relations used above and the commutation of `n` and `K` with the annihilators. In the Anderson model `n` and `K` satisfy these commutation relations because they are built from even products of spin-down operators; the theorem uses nothing else about them.

The conventions are Lx = xH − Hx and V_k² rather than |V_k|². With creators that are true adjoints, a Hermitian H has real V_k. The theorem itself requires neither Hermiticity nor a positive ω, only a linear ω with ω(1) = 1. It treats one impurity orbital, does not take the limit of a continuous bath, and keeps G ≠ 0 as a hypothesis.

## The complete Lean file

```lean
import Mathlib

namespace BullaSelfEnergy

noncomputable section

variable {X κ A : Type*} [AddCommGroup X] [Module ℂ X] [Fintype κ] [Ring A] [Algebra ℂ A]

/-- Equations of motion of an impurity operator `d` coupled to bath operators `c k` and to a
composite operator `g`, with the values of the functional `φ` on `d` and the `c k`. -/
structure ImpurityEOM (L : Module.End ℂ X) (φ : X →ₗ[ℂ] ℂ) (d g : X) (c : κ → X)
    (ε U : ℂ) (e V : κ → ℂ) : Prop where
  eom_d : L d = ε • d + U • g + ∑ k, V k • c k
  eom_c : ∀ k, L (c k) = e k • c k + V k • d
  norm_d : φ d = 1
  orth_c : ∀ k, φ (c k) = 0

/-- The correlator `φ((z - L)⁻¹ x)` of the operator `x` at complex frequency `z`. -/
def correlator (L : Module.End ℂ X) (φ : X →ₗ[ℂ] ℂ) (z : ℂ) (x : X) : ℂ :=
  φ ((resolvent L z) x)

/-- The hybridization function of a discrete bath. -/
def hybridization (e V : κ → ℂ) (z : ℂ) : ℂ := ∑ k, V k ^ 2 / (z - e k)

/-- The self-energy defined from the impurity Green function `G` by the Dyson equation. -/
def selfEnergy (ε : ℂ) (e V : κ → ℂ) (z G : ℂ) : ℂ :=
  z - ε - hybridization e V z - 1 / G

/-- The equation of motion of a correlator: frequency times the correlator of `x` is the
static value `φ x` plus the correlator of `L x`. -/
theorem correlator_eom {L : Module.End ℂ X} (φ : X →ₗ[ℂ] ℂ) {z : ℂ}
    (hz : z ∈ resolventSet ℂ L) (x : X) :
    z * correlator L φ z x = φ x + correlator L φ z (L x) := by
  have h : resolvent L z * (algebraMap ℂ (Module.End ℂ X) z - L) = 1 :=
    Ring.inverse_mul_cancel _ (spectrum.mem_resolventSet_iff.mp hz)
  have h2 := congrArg φ (LinearMap.congr_fun h x)
  simp only [Module.End.mul_apply, LinearMap.sub_apply, Module.algebraMap_end_apply, map_sub,
    map_smul, smul_eq_mul, Module.End.one_apply] at h2
  unfold correlator
  linear_combination h2

section Impurity

variable {L : Module.End ℂ X} {φ : X →ₗ[ℂ] ℂ} {d g : X} {c : κ → X} {ε U z : ℂ} {e V : κ → ℂ}

/-- The correlator of a bath operator is driven by the impurity Green function. -/
theorem bath_eom (h : ImpurityEOM L φ d g c ε U e V) (hz : z ∈ resolventSet ℂ L) (k : κ) :
    (z - e k) * correlator L φ z (c k) = V k * correlator L φ z d := by
  have h1 := correlator_eom φ hz (c k)
  rw [h.eom_c k, h.orth_c k] at h1
  simp only [correlator, map_add, map_smul, smul_eq_mul] at h1 ⊢
  linear_combination h1

/-- The impurity Green function is driven by the composite correlator and the bath. -/
theorem impurity_eom (h : ImpurityEOM L φ d g c ε U e V) (hz : z ∈ resolventSet ℂ L) :
    (z - ε) * correlator L φ z d
      = 1 + U * correlator L φ z g + ∑ k, V k * correlator L φ z (c k) := by
  have h1 := correlator_eom φ hz d
  rw [h.eom_d, h.norm_d] at h1
  simp only [correlator, map_add, map_smul, map_sum, smul_eq_mul] at h1 ⊢
  linear_combination h1

/-- Away from the energies of the coupled bath levels, the bath can be eliminated in favour
of the hybridization function. -/
theorem bath_eliminated (h : ImpurityEOM L φ d g c ε U e V) (hz : z ∈ resolventSet ℂ L)
    (he : ∀ k, V k ≠ 0 → z ≠ e k) :
    (z - ε - hybridization e V z) * correlator L φ z d = 1 + U * correlator L φ z g := by
  have hs : ∑ k, V k * correlator L φ z (c k)
      = hybridization e V z * correlator L φ z d := by
    rw [hybridization, Finset.sum_mul]
    refine Finset.sum_congr rfl fun k _ => ?_
    by_cases hV : V k = 0
    · simp [hV]
    · rw [div_mul_eq_mul_div, eq_div_iff (sub_ne_zero.mpr (he k hV))]
      linear_combination V k * bath_eom h hz k
  linear_combination impurity_eom h hz + hs

/-- Bulla's identity: where the impurity Green function `G` is nonzero, `z` differs from the
energy of every coupled bath level, and the self-energy is `U F / G`, with `F` the correlator
of the composite operator. -/
theorem bulla_identity (h : ImpurityEOM L φ d g c ε U e V) (hz : z ∈ resolventSet ℂ L)
    (hG : correlator L φ z d ≠ 0) :
    (∀ k, V k ≠ 0 → z ≠ e k) ∧
      selfEnergy ε e V z (correlator L φ z d)
        = U * correlator L φ z g / correlator L φ z d := by
  -- at the energy of a coupled level the bath equation would force `G = 0`
  have he : ∀ k, V k ≠ 0 → z ≠ e k := by
    intro k hV hzk
    have hb := bath_eom h hz k
    rw [sub_eq_zero.mpr hzk, zero_mul] at hb
    exact mul_ne_zero hV hG hb.symm
  refine ⟨he, ?_⟩
  have hi : 1 / correlator L φ z d * correlator L φ z d = 1 := one_div_mul_cancel hG
  rw [selfEnergy, eq_div_iff hG]
  linear_combination bath_eliminated h hz he - hi

end Impurity

/-- A Liouvillian on the span of an impurity, a composite and a bath operator. -/
def toyL : Module.End ℂ (Fin 3 → ℂ) := Matrix.toLin' !![0, 0, 1; 1, 1, 0; 1, 0, 0]

/-- A functional with value 1 on the impurity, 1/2 on the composite, 0 on the bath operator. -/
def toyφ : (Fin 3 → ℂ) →ₗ[ℂ] ℂ :=
  (LinearMap.proj 0 : (Fin 3 → ℂ) →ₗ[ℂ] ℂ) + (1 / 2 : ℂ) • (LinearMap.proj 1 : (Fin 3 → ℂ) →ₗ[ℂ] ℂ)

/-- The three-operator model obeys the impurity equations of motion, and at `z = 2` its
resolvent exists with `G = 1` and `F = 1/2`. -/
theorem bulla_identity_witness :
    ImpurityEOM toyL toyφ ![1, 0, 0] ![0, 1, 0] (fun _ : Unit => ![0, 0, 1]) 0 1
      (fun _ => 0) (fun _ => 1) ∧ (2 : ℂ) ∈ resolventSet ℂ toyL ∧
    correlator toyL toyφ 2 ![1, 0, 0] = 1 ∧ correlator toyL toyφ 2 ![0, 1, 0] = 1 / 2 := by
  have hE : ImpurityEOM toyL toyφ ![1, 0, 0] ![0, 1, 0] (fun _ : Unit => ![0, 0, 1]) 0 1
      (fun _ => 0) (fun _ => 1) := by
    refine ⟨?_, fun _ => ?_, by simp [toyφ], fun _ => by simp [toyφ]⟩ <;>
    · ext i
      fin_cases i <;>
        simp [toyL, Matrix.toLin'_apply, Matrix.mulVec, dotProduct, Fin.sum_univ_succ]
  have hz : (2 : ℂ) ∈ resolventSet ℂ toyL := by
    rw [spectrum.mem_resolventSet_iff]
    -- the inverse of `2 - L` is written down explicitly
    refine ⟨⟨_, Matrix.toLin' !![2/3, 0, 1/3; 2/3, 1, 1/3; 1/3, 0, 2/3], ?_, ?_⟩, rfl⟩ <;>
    · refine LinearMap.ext fun x => ?_
      ext i
      fin_cases i <;>
        simp [toyL, Matrix.toLin'_apply, Matrix.mulVec, dotProduct, Fin.sum_univ_succ] <;>
        first
          | ring1
          | (simp only [Matrix.vecHead, Matrix.vecTail, Function.comp_apply, Pi.smul_apply,
              smul_eq_mul, Fin.succ_zero_eq_one, Fin.succ_one_eq_two]
             ring1)
  have hg : toyL ![0, 1, 0] = ![0, 1, 0] := by
    ext i
    fin_cases i <;>
      simp [toyL, Matrix.toLin'_apply, Matrix.mulVec, dotProduct, Fin.sum_univ_succ]
  have hφ : toyφ ![0, 1, 0] = 1 / 2 := by simp [toyφ]
  have h1 : (2 - 0) * correlator toyL toyφ 2 ![0, 0, 1]
      = 1 * correlator toyL toyφ 2 ![1, 0, 0] := bath_eom hE hz ()
  have h2 : (2 - 0) * correlator toyL toyφ 2 ![1, 0, 0]
      = 1 + 1 * correlator toyL toyφ 2 ![0, 1, 0] + 1 * correlator toyL toyφ 2 ![0, 0, 1] := by
    have h := impurity_eom hE hz
    simp only [Finset.univ_unique, Finset.sum_singleton] at h
    exact h
  have h3 := correlator_eom toyφ hz ![0, 1, 0]
  rw [hg, hφ] at h3
  refine ⟨hE, hz, ?_, ?_⟩
  · linear_combination (2 / 3 : ℂ) * h2 + (1 / 3 : ℂ) * h1 + (2 / 3 : ℂ) * h3
  · linear_combination h3

/-- Spin-up annihilators `f` and creators `fd` of the impurity (`none`) and the bath (`some k`),
with spin-down occupation `n` and spin-down Hamiltonian `K` commuting with the annihilators. -/
structure AndersonModes (f fd : Option κ → A) (n K : A) : Prop where
  car : ∀ i j, f i * f j + f j * f i = 0
  car_same : ∀ i, f i * fd i + fd i * f i = 1
  car_ne : ∀ i j, i ≠ j → f i * fd j + fd j * f i = 0
  comm_n : ∀ i, f i * n = n * f i
  comm_K : ∀ i, f i * K = K * f i

/-- The Anderson impurity Hamiltonian, with the purely spin-down part collected in `K`. -/
def andersonH (f fd : Option κ → A) (n K : A) (ε U : ℂ) (e V : κ → ℂ) : A :=
  ε • (fd none * f none) + U • (fd none * f none * n)
    + ∑ k, (e k • (fd (some k) * f (some k))
      + V k • (fd none * f (some k) + fd (some k) * f none)) + K

/-- The Liouvillian `x ↦ x H - H x`. -/
def liouvillian (H : A) : Module.End ℂ A := LinearMap.mulRight ℂ H - LinearMap.mulLeft ℂ H

/-- The functional `x ↦ ω(x b + b x)`. -/
def anticommutatorMean (ω : A →ₗ[ℂ] ℂ) (b : A) : A →ₗ[ℂ] ℂ :=
  ω ∘ₗ (LinearMap.mulRight ℂ b + LinearMap.mulLeft ℂ b)

/-- The Anderson Hamiltonian generates the impurity equations of motion, with composite
operator `d n`. -/
theorem anderson_eom {f fd : Option κ → A} {n K : A} (h : AndersonModes f fd n K)
    {ω : A →ₗ[ℂ] ℂ} (hω : ω 1 = 1) (ε U : ℂ) (e V : κ → ℂ) :
    ImpurityEOM (liouvillian (andersonH f fd n K ε U e V)) (anticommutatorMean ω (fd none))
      (f none) (f none * n) (fun k => f (some k)) ε U e V := by
  -- a commutator with a bilinear reduces to anticommutators
  have hb : ∀ i j l, f i * (fd j * f l) - fd j * f l * f i
      = (f i * fd j + fd j * f i) * f l := by
    intro i j l
    have h0 : f i * (fd j * f l) - fd j * f l * f i
        = (f i * fd j + fd j * f i) * f l - fd j * (f i * f l + f l * f i) := by noncomm_ring
    rw [h0, h.car, mul_zero, sub_zero]
  obtain ⟨D, hD⟩ : ∃ D : Option κ → A →ₗ[ℂ] A, ∀ i y, D i y = f i * y - y * f i :=
    ⟨fun i => LinearMap.mulLeft ℂ (f i) - LinearMap.mulRight ℂ (f i), fun _ _ => rfl⟩
  have hs : ∀ i l, D i (fd i * f l) = f l := fun i l => by
    rw [hD, hb, h.car_same, one_mul]
  have hne : ∀ i j, i ≠ j → ∀ l, D i (fd j * f l) = 0 := fun i j hij l => by
    rw [hD, hb, h.car_ne i j hij, zero_mul]
  have hn : ∀ i P, D i (P * n) = D i P * n := fun i P => by
    rw [hD, hD, mul_assoc P n, ← h.comm_n i, sub_mul]
    simp only [mul_assoc]
  have hK : ∀ i, D i K = 0 := fun i => by rw [hD, h.comm_K, sub_self]
  have hL : ∀ H i, liouvillian H (f i) = D i H := fun H i => by rw [hD]; rfl
  refine ⟨?_, fun k => ?_, ?_, fun k => ?_⟩
  · have h1 : ∀ k l, D none (fd (some k) * f l) = 0 := fun k => hne _ _ (by simp)
    rw [hL, andersonH]
    simp only [map_add, map_smul, map_sum, hn, hs, h1, hK, smul_zero, zero_add, add_zero]
  · have h1 : ∀ l, D (some k) (fd none * f l) = 0 := hne _ _ (by simp)
    -- only the level `k` itself survives in the bath sum
    have h2 : ∑ j, (e j • D (some k) (fd (some j) * f (some j))
        + V j • D (some k) (fd (some j) * f none)) = e k • f (some k) + V k • f none := by
      rw [Finset.sum_eq_single k]
      · simp only [hs]
      · intro j _ hj
        have hkj : (some k : Option κ) ≠ some j := fun hh => hj (Option.some.inj hh).symm
        simp only [hne _ _ hkj, smul_zero, add_zero]
      · intro hk
        exact absurd (Finset.mem_univ k) hk
    rw [hL, andersonH]
    simp only [map_add, map_smul, map_sum, hn, h1, hK, zero_mul, smul_zero, zero_add, add_zero]
    exact h2
  · change ω (f none * fd none + fd none * f none) = 1
    rw [h.car_same, hω]
  · change ω (f (some k) * fd none + fd none * f (some k)) = 0
    rw [h.car_ne _ _ (by simp), map_zero]

/-- For the Anderson impurity model the self-energy is `U` times the correlator of `d n`
divided by the impurity Green function, wherever the latter is nonzero. -/
theorem anderson_selfEnergy {f fd : Option κ → A} {n K : A} (h : AndersonModes f fd n K)
    {ω : A →ₗ[ℂ] ℂ} (hω : ω 1 = 1) (ε U : ℂ) (e V : κ → ℂ) {z : ℂ}
    (hz : z ∈ resolventSet ℂ (liouvillian (andersonH f fd n K ε U e V)))
    (hG : correlator (liouvillian (andersonH f fd n K ε U e V))
      (anticommutatorMean ω (fd none)) z (f none) ≠ 0) :
    let C := correlator (liouvillian (andersonH f fd n K ε U e V))
      (anticommutatorMean ω (fd none)) z
    selfEnergy ε e V z (C (f none)) = U * C (f none * n) / C (f none) :=
  (bulla_identity (anderson_eom h hω ε U e V) hz hG).2

/-- Jordan-Wigner creation matrices of the impurity mode and one bath mode. -/
def jwDag : Option Unit → Matrix (Fin 4) (Fin 4) ℂ
  | none => !![0, 0, 0, 0; 0, 0, 0, 0; 1, 0, 0, 0; 0, 1, 0, 0]
  | some _ => !![0, 0, 0, 0; 1, 0, 0, 0; 0, 0, 0, 0; 0, 0, -1, 0]

/-- Jordan-Wigner annihilation matrices of the impurity mode and one bath mode. -/
def jw : Option Unit → Matrix (Fin 4) (Fin 4) ℂ
  | none => !![0, 0, 1, 0; 0, 0, 0, 1; 0, 0, 0, 0; 0, 0, 0, 0]
  | some _ => !![0, 1, 0, 0; 0, 0, 0, 0; 0, 0, 0, -1; 0, 0, 0, 0]

/-- Jordan-Wigner matrices, doubled over an empty and a filled spin-down sector, satisfy the
mode relations, with `n = K = (0, 1)`. -/
theorem andersonModes_witness :
    AndersonModes (fun i => (jw i, jw i)) (fun i => (jwDag i, jwDag i))
      ((0, 1) : Matrix (Fin 4) (Fin 4) ℂ × Matrix (Fin 4) (Fin 4) ℂ) (0, 1) := by
  have h1 : ∀ i j, jw i * jw j + jw j * jw i = 0 := by
    rintro (_ | _) (_ | _) <;> ext a b <;> fin_cases a <;> fin_cases b <;>
      simp [jw]
  have h2 : ∀ i, jw i * jwDag i + jwDag i * jw i = 1 := by
    rintro (_ | _) <;> ext a b <;> fin_cases a <;> fin_cases b <;>
      simp [jw, jwDag]
  have h3 : ∀ i j, i ≠ j → jw i * jwDag j + jwDag j * jw i = 0 := by
    rintro (_ | _) (_ | _) hij <;> first
      | exact absurd rfl hij
      | (ext a b
         fin_cases a <;> fin_cases b <;>
           simp [jw, jwDag, Matrix.mul_apply, Fin.sum_univ_succ])
  exact ⟨fun i j => Prod.ext (h1 i j) (h1 i j), fun i => Prod.ext (h2 i) (h2 i),
    fun i j hij => Prod.ext (h3 i j hij) (h3 i j hij),
    fun i => Prod.ext (by simp) (by simp), fun i => Prod.ext (by simp) (by simp)⟩

end

end BullaSelfEnergy
```

```lean
#print axioms BullaSelfEnergy.bulla_identity
#print axioms BullaSelfEnergy.anderson_selfEnergy
```

```
'BullaSelfEnergy.bulla_identity' depends on axioms: [propext, Classical.choice, Quot.sound]
'BullaSelfEnergy.anderson_selfEnergy' depends on axioms: [propext, Classical.choice, Quot.sound]
```

## From the resolvent to the ratio

`correlator_eom` starts from the left-inverse property of the resolvent, evaluates it at x and applies φ. `bath_eom` and `impurity_eom` insert the equations of motion into this result; linearity splits the correlators, and `linear_combination` collects the terms.

`bath_eliminated` proves ∑_k V_k G_k = Δ(z) G term by term. Its case distinction on `V k = 0` separates decoupled levels from those for which division by z − e_k is needed. At this stage z ≠ e_k for coupled levels is still a hypothesis. `bulla_identity` supplies it by the contradiction described above, then multiplies the claimed formula by G and reduces it to the eliminated equation.

## From the Hamiltonian to the equations of motion

In `anderson_eom`, the auxiliary map `D i` sends y to [f_i, y]. The step `hb` is the commutator identity for a bilinear; `hs` and `hne` evaluate it for equal and different modes. `hn` moves `n` out of the commutator, and `hK` removes the spin-down Hamiltonian. For a bath operator, `Finset.sum_eq_single` keeps only its own level in the sum. The values of φ follow from the anticommutation relations. `anderson_selfEnergy` then applies `bulla_identity` and takes its second part.

## Two explicit examples

`bulla_identity_witness` gives a three-dimensional Liouvillian with ε = 0, U = 1, and one bath level with e = 0 and V = 1. At z = 2 it has G = 1 and F = 1/2. Since Δ = 1/2, both sides of the identity equal 1/2. This is an algebraic example of the equations of motion, not one derived from an Anderson Hamiltonian.

`andersonModes_witness` realises the mode relations with Jordan–Wigner matrices for the impurity and one bath mode. Each operator is a pair of 4 × 4 matrices, one for the empty and one for the filled spin-down sector, and `n` and `K` are both (0, 1).
